import Mathlib

/-!
# Surface flux and surface temperature of a slab with a cold back face

Heat flows along the depth z through a slab of thickness Ls and constant thermal conductivity kk. The surface z = 0 receives the heat flux, and the back face z = Ls is held at zero temperature rise. For a flux that oscillates as exp(iωt), the temperature rise per unit of flux amplitude has the depth profile sinh(κ(Ls − z)) / (kk·κ·cosh(κ·Ls)), with κ = √(iω/α) and α the thermal diffusivity. The theorems concern this profile with a positive real number ka in place of the complex κ; ka has the unit of an inverse length.
-/

open Real

namespace SurfaceFluxAndSurfaceTemperatureOf

/-- The profile has unit heat flux into the slab at the surface: −kk times its derivative with respect to z, taken at z = 0, equals 1. -/
theorem surface_flux_eq_one (kk ka Ls : ℝ) (hkk : 0 < kk) (hka : 0 < ka) (hLs : 0 < Ls) :
    (-kk) * deriv (fun z ↦ sinh (ka * (Ls - z)) / (kk * ka * cosh (ka * Ls))) 0 = 1 := by
  have hder : HasDerivAt (fun z ↦ sinh (ka * (Ls - z)) / (kk * ka * cosh (ka * Ls))) _ 0 :=
    (((hasDerivAt_id' _).const_sub Ls).const_mul ka).sinh.div_const (kk * ka * cosh (ka * Ls))
  rw [hder.deriv]
  field_simp
  ring

/-- At the surface z = 0, the profile has the value tanh(ka·Ls) / (kk·ka). -/
theorem surface_temperature_eq_tanh_div (kk ka Ls : ℝ) (hkk : 0 < kk) (hka : 0 < ka) (hLs : 0 < Ls) :
    sinh (ka * (Ls - 0)) / (kk * ka * cosh (ka * Ls)) = tanh (ka * Ls) / (kk * ka) := by
  simp only [Real.sinh_eq, Real.cosh_eq, Real.tanh_eq_sinh_div_cosh]
  field_simp
  ring

end SurfaceFluxAndSurfaceTemperatureOf
